import Mathlib

/-!
# Elastic energy and domain fraction of a ferroelectric film with a and c domains

A thick tetragonal ferroelectric film lies coherently on a rigid substrate. Its c domains are polarised along the film normal, its a domains along the in-plane axis x₁; f is the volume fraction of the a domains. The top face is free, the elastic strain is uniform, and electric, wall and interface energies are neglected.

The cell edges are a (short) and c (long) for the free tetragonal cell, a₀ for the cubic cell, and b for the square substrate. Then ms = (b − a)/a₀ and ts = (c − a)/a₀. The elastic strains are ms − f·ts along x₁ and ms along x₂. On a substrate with edges b₁ and b₂, m1 = (b₁ − a)/a₀ and m2 = (b₂ − a)/a₀ replace ms along x₁ and x₂.

The compliances are s = s₁₁ and r = s₁₂, with v = −s₁₂/s₁₁. The fraction phis is (s − r)·ms/(s·ts).
-/

open Real

namespace ElasticEnergyAndDomainFractionOf

/-- On the square substrate, the derivative of the elastic energy density with respect to the a-domain fraction f is zero at f = phis. -/
theorem energy_density_stationary_at_phis (ms ts s r phis : ℝ) (hms : 0 < ms) (hts : 0 < ts) (hs : 0 < s)
    (hne : 2 * (s ^ 2 - r ^ 2) ≠ 0) (ephis : phis = (s - r) * ms / (s * ts)) :
    deriv (fun f ↦ (s * ((ms - f * ts) ^ 2 + ms ^ 2) - 2 * r * (ms - f * ts) * ms) / (2 * (s ^ 2 - r ^ 2))) phis = 0 := by
  subst ephis
  have hder : HasDerivAt (fun f ↦ (s * ((ms - f * ts) ^ 2 + ms ^ 2) - 2 * r * (ms - f * ts) * ms) / (2 * (s ^ 2 - r ^ 2))) _ ((s - r) * ms / (s * ts)) :=
    (((((((hasDerivAt_id' _).mul_const ts).const_sub ms).fun_pow 2).add_const (ms ^ 2)).const_mul s).fun_sub (((((hasDerivAt_id' _).mul_const ts).const_sub ms).const_mul (2 * r)).mul_const ms)).div_const (2 * (s ^ 2 - r ^ 2))
  rw [hder.deriv]
  grind

/-- On the square substrate, the elastic energy density at the a-domain fraction phis is ms²/(2s). -/
theorem energy_density_at_phis (ms ts s r phis : ℝ) (hms : 0 < ms) (hts : 0 < ts) (hs : 0 < s)
    (hne : 2 * (s ^ 2 - r ^ 2) ≠ 0) (ephis : phis = (s - r) * ms / (s * ts)) :
    (s * ((ms - phis * ts) ^ 2 + ms ^ 2) - 2 * r * (ms - phis * ts) * ms) / (2 * (s ^ 2 - r ^ 2)) = ms ^ 2 / (2 * s) := by
  subst ephis
  grind

/-- On the square substrate, at the a-domain fraction ms/ts, where the elastic strain along x₁ is zero, the elastic energy density is s·ms²/(2(s² − r²)). -/
theorem energy_density_at_zero_strain_along_x1 (ms ts s r : ℝ) (hms : 0 < ms) (hts : 0 < ts) (hs : 0 < s)
    (hne : 2 * (s ^ 2 - r ^ 2) ≠ 0) :
    (s * ((ms - ms / ts * ts) ^ 2 + ms ^ 2) - 2 * r * (ms - ms / ts * ts) * ms) / (2 * (s ^ 2 - r ^ 2)) = s * ms ^ 2 / (2 * (s ^ 2 - r ^ 2)) := by
  field_simp
  ring

/-- On a substrate with misfits m1 along x₁ and m2 along x₂, the derivative of the elastic energy density with respect to the a-domain fraction f is zero at f = (m1 + v·m2)/ts. -/
theorem energy_density_stationary_for_two_substrate_edges (ts s m1 m2 v : ℝ) (hts : 0 < ts) (hs : 0 < s) (hm1 : 0 < m1) (hm2 : 0 < m2) (hv : 0 < v)
    (hne : 2 * s ^ 2 * (1 - v ^ 2) ≠ 0) :
    deriv (fun f ↦ (s * ((m1 - f * ts) ^ 2 + m2 ^ 2) + 2 * v * s * (m1 - f * ts) * m2) / (2 * s ^ 2 * (1 - v ^ 2))) ((m1 + v * m2) / ts) = 0 := by
  have hder : HasDerivAt (fun f ↦ (s * ((m1 - f * ts) ^ 2 + m2 ^ 2) + 2 * v * s * (m1 - f * ts) * m2) / (2 * s ^ 2 * (1 - v ^ 2))) _ ((m1 + v * m2) / ts) :=
    (((((((hasDerivAt_id' _).mul_const ts).const_sub m1).fun_pow 2).add_const (m2 ^ 2)).const_mul s).fun_add (((((hasDerivAt_id' _).mul_const ts).const_sub m1).const_mul (2 * v * s)).mul_const m2)).div_const (2 * s ^ 2 * (1 - v ^ 2))
  rw [hder.deriv]
  field_simp
  ring

end ElasticEnergyAndDomainFractionOf
